import Mathlib

/-!
# Initial dissociation rate of P_b0H with a Gaussian spread of activation energies

Hydrogen-passivated silicon dangling bonds (P_b0H) at the Si(100)/SiO₂ interface are annealed in vacuum at constant temperature T. Each site dissociates independently by first-order kinetics and keeps its own activation energy x. The energies are Gaussian with mean m and standard deviation w, both independent of temperature, and b = 1/(k_B T). A site has the rate constant k₀·exp(−b·x), with k₀ a common, temperature-independent prefactor. The initial dissociation rate r is the average of the rate constant over all sites.

In a variant, the prefactor depends on energy as k₀·exp(lam·(x − m)), with lam a constant. The Gaussian average then gives ln(r/k₀) = −b·m + (b − lam)²·w²/2, which is taken as given here. The apparent activation energy is −d ln(r/k₀)/db. The theorems take x, b, w, m and lam to be positive.
-/

open Real

namespace InitialDissociationRateOfPB

/-- The exponent of the Gaussian energy density times the Boltzmann factor, −(x − m)²/(2w²) − b·x, equals the energy-independent term −b·m + b²·w²/2 plus the exponent of a Gaussian of the same width w centred on m − b·w². -/
theorem gaussian_boltzmann_exponent_complete_square (x b w m : ℝ) (hx : 0 < x) (hb : 0 < b) (hw : 0 < w) (hm : 0 < m) :
    (-(x - m) ^ 2) / (2 * w ^ 2) - b * x = (-b) * m + b ^ 2 * w ^ 2 / 2 - (x - m + b * w ^ 2) ^ 2 / (2 * w ^ 2) := by
  field_simp
  ring

/-- Minus the derivative with respect to b of −b·m + (b − lam)²·w²/2, the expression for ln(r/k₀) with the energy-dependent prefactor, equals m − (b − lam)·w². This is the apparent activation energy in that variant. -/
theorem apparent_activation_energy_with_energy_dependent_prefactor (b w m lam : ℝ) (hb : 0 < b) (hw : 0 < w) (hm : 0 < m) (hlam : 0 < lam) :
    -deriv (fun b ↦ (-b) * m + (b - lam) ^ 2 * w ^ 2 / 2) b = m - (b - lam) * w ^ 2 := by
  have hder : HasDerivAt (fun b ↦ (-b) * m + (b - lam) ^ 2 * w ^ 2 / 2) _ b :=
    ((hasDerivAt_id' _).fun_neg.mul_const m).fun_add (((((hasDerivAt_id' _).sub_const lam).fun_pow 2).mul_const (w ^ 2)).div_const 2)
  rw [hder.deriv]
  ring

end InitialDissociationRateOfPB
